import Mathlib

/-!
# Harmonic and linear etch rates of a two-component resist film

A resist film in a plasma consists of ring carbon (carbon atoms in rings made of carbon alone) and a remainder. Both have equal density, so the mass fraction r of ring carbon is also its thickness fraction. The components are removed one after the other, each at the etch rate of the pure component: a for ring carbon, b for the remainder. The harmonic law for the mean etch rate is 1/(r/a + (1 − r)/b); the linear rule is r·a + (1 − r)·b.

In the two-cell model, a column of the film alternates ring cells of thickness r·d and remainder cells of thickness (1 − r)·d, where d is the period. An exposed cell leaves as a whole, with constant probability per unit time: a/(r·d) for a ring cell and b/((1 − r)·d) for a remainder cell.
-/

open Real

namespace HarmonicAndLinearEtchRatesOf

/-- The mean etch rate of the harmonic law equals a·b/((1 − r)·a + r·b). -/
theorem harmonic_etch_rate_as_single_fraction (a b r : ℝ) (ha : 0 < a) (hb : 0 < b) (hr : 0 < r) (hne : (1 - r) * a + r * b ≠ 0)
    (hne1 : r / a + (1 - r) / b ≠ 0) :
    a * b / ((1 - r) * a + r * b) = 1 / (r / a + (1 - r) / b) := by
  field_simp
  ring

/-- The steady-state probability that a ring cell is exposed, written as the removal probability per unit time of a remainder cell divided by the sum for both cells, equals r·b/((1 − r)·a + r·b). The period d cancels. -/
theorem steady_ring_exposure_probability_eq (a b d r : ℝ) (ha : 0 < a) (hb : 0 < b) (hd : 0 < d) (hr : 0 < r)
    (hne : a / (r * d) + b / ((1 - r) * d) ≠ 0) (hne1 : (1 - r) * d ≠ 0)
    (hne2 : (1 - r) * a + r * b ≠ 0) :
    b / ((1 - r) * d) / (a / (r * d) + b / ((1 - r) * d)) = r * b / ((1 - r) * a + r * b) := by
  grind

/-- The rates a and b, weighted with the steady-state probabilities that a ring cell or a remainder cell is exposed, add up to the mean etch rate of the harmonic law. -/
theorem steady_surface_velocity_eq_harmonic_rate (a b r : ℝ) (ha : 0 < a) (hb : 0 < b) (hr : 0 < r) (hne : (1 - r) * a + r * b ≠ 0)
    (hne1 : r / a + (1 - r) / b ≠ 0) :
    a * r * b / ((1 - r) * a + r * b) + b * (1 - r * b / ((1 - r) * a + r * b)) = 1 / (r / a + (1 - r) / b) := by
  grind

/-- The etch rate of the linear rule, multiplied by the reciprocal of the harmonic rate, equals 1 + r·(1 − r)·(a − b)²/(a·b). -/
theorem linear_to_harmonic_rate_ratio (a b r : ℝ) (ha : 0 < a) (hb : 0 < b) (hr : 0 < r) :
    (r * a + (1 - r) * b) * (r / a + (1 - r) / b) = 1 + r * (1 - r) * (a - b) ^ 2 / (a * b) := by
  field_simp
  ring

end HarmonicAndLinearEtchRatesOf
